import Mathlib

/-!
# Mass asymmetry in HD: dipole and kinetic-energy identities

HD is treated nonrelativistically as a proton (mass Ma), a deuteron (mass Mb) and two electrons (mass mel), with zero total momentum. Positions are measured from the bond midpoint: the proton is at Rr/2, the deuteron at −Rr/2, their centre of mass at Xc. Ne counts electrons. Momenta are real numbers representing one Cartesian component: p1 and p2 belong to the electrons, and Pn is conjugate to the deuteron-to-proton vector. The proton has momentum Pn−(p1+p2)/2, the deuteron −Pn−(p1+p2)/2. Tfull is the total kinetic energy, Tzero its part even under reversing both electron momenta. The mass combinations are kaps = 1/Ma−1/Mb, the nuclear reduced mass mus, and mss, with 1/mss = 1/mel+1/(2·mus). A unitary transformation adds lams·Pn to each electron momentum, where lams = kaps·mss/2.
-/

open Real

namespace MassAsymmetryInHdDipoleAnd

/-- The difference of the inverse nuclear masses times the reduced mass equals the relative mass asymmetry (Mb − Ma)/(Ma + Mb). -/
theorem kaps_mul_reduced_mass_eq_mass_asymmetry (Ma Mb kaps mus : ℝ) (hMa : 0 < Ma) (hMb : 0 < Mb) (ekaps : kaps = 1 / Ma - 1 / Mb)
    (emus : mus = Ma * Mb / (Ma + Mb)) :
    kaps * mus = (Mb - Ma) / (Ma + Mb) := by
  subst emus ekaps
  field_simp

/-- For the two nuclei and a cloud of Ne electrons assumed to be centred on the bond midpoint, the dipole about the nuclear centre of mass, in units of the elementary charge, is (2 − Ne)·kaps·mus·Rr/2. -/
theorem dipole_about_centre_of_mass_of_midpoint_centred_cloud (Ma Mb Rr Ne Xc kaps mus : ℝ) (hMa : 0 < Ma) (hMb : 0 < Mb)
    (eXc : Xc = (Ma * Rr / 2 - Mb * Rr / 2) / (Ma + Mb)) (ekaps : kaps = 1 / Ma - 1 / Mb)
    (emus : mus = Ma * Mb / (Ma + Mb)) :
    Rr / 2 - Xc + ((-Rr) / 2 - Xc) - Ne * (0 - Xc) = (2 - Ne) * kaps * mus * Rr / 2 := by
  subst emus ekaps eXc
  field_simp
  ring

/-- The rate of change of the dipole, the sum of charge times velocity over the four particles, is kaps·Pn − (p1 + p2)/mss in units of the elementary charge. -/
theorem dipole_rate_in_internal_momenta (Ma Mb mel Pn p1 p2 kaps mus mss : ℝ) (hMa : 0 < Ma) (hMb : 0 < Mb) (hmel : 0 < mel)
    (ekaps : kaps = 1 / Ma - 1 / Mb) (emus : mus = Ma * Mb / (Ma + Mb))
    (emss : mss = 1 / (1 / mel + 1 / (2 * mus))) :
    (Pn - (p1 + p2) / 2) / Ma + ((-Pn) - (p1 + p2) / 2) / Mb - (p1 + p2) / mel = kaps * Pn - (p1 + p2) / mss := by
  subst emss emus ekaps
  field_simp
  ring

/-- The kinetic energy of the four particles equals Tzero plus the term −kaps·Pn·(p1 + p2)/2, which couples the nuclear and electronic momenta. -/
theorem kinetic_energy_eq_even_part_plus_asymmetry_coupling (Ma Mb mel Pn p1 p2 Tfull mus Tzero kaps : ℝ) (hMa : 0 < Ma) (hMb : 0 < Mb)
    (hmel : 0 < mel)
    (eTfull : Tfull = (Pn - (p1 + p2) / 2) ^ 2 / (2 * Ma) + ((-Pn) - (p1 + p2) / 2) ^ 2 / (2 * Mb) + (p1 ^ 2 + p2 ^ 2) / (2 * mel))
    (emus : mus = Ma * Mb / (Ma + Mb))
    (eTzero : Tzero = Pn ^ 2 / (2 * mus) + (p1 + p2) ^ 2 / (8 * mus) + (p1 ^ 2 + p2 ^ 2) / (2 * mel))
    (ekaps : kaps = 1 / Ma - 1 / Mb) :
    Tfull = Tzero - kaps * Pn * (p1 + p2) / 2 := by
  subst ekaps eTzero emus eTfull
  field_simp
  ring

/-- When lams·Pn is added to each electron momentum, with lams = kaps·mss/2, the kinetic energy becomes Tzero − lams²·Pn²/mss, with no cross term between the nuclear and electronic momenta. -/
theorem momentum_shift_removes_kinetic_coupling (Ma Mb mel Pn p1 p2 mus Tzero kaps mss lams : ℝ) (hMa : 0 < Ma) (hMb : 0 < Mb)
    (hmel : 0 < mel) (emus : mus = Ma * Mb / (Ma + Mb))
    (eTzero : Tzero = Pn ^ 2 / (2 * mus) + (p1 + p2) ^ 2 / (8 * mus) + (p1 ^ 2 + p2 ^ 2) / (2 * mel))
    (ekaps : kaps = 1 / Ma - 1 / Mb) (emss : mss = 1 / (1 / mel + 1 / (2 * mus)))
    (elams : lams = kaps * mss / 2) :
    (Pn - (p1 + lams * Pn + (p2 + lams * Pn)) / 2) ^ 2 / (2 * Ma) + ((-Pn) - (p1 + lams * Pn + (p2 + lams * Pn)) / 2) ^ 2 / (2 * Mb) + ((p1 + lams * Pn) ^ 2 + (p2 + lams * Pn) ^ 2) / (2 * mel) = Tzero - lams ^ 2 * Pn ^ 2 / mss := by
  subst elams emss ekaps eTzero emus
  field_simp
  ring

/-- When lams·Pn is added to each electron momentum, with lams = kaps·mss/2, the terms in Pn cancel from the rate of change of the dipole. What remains is −(p1 + p2)/mss, in units of the elementary charge. -/
theorem momentum_shift_cancels_nuclear_term_in_dipole_rate (Ma Mb mel Pn p1 p2 kaps mus mss lams : ℝ) (hMa : 0 < Ma) (hMb : 0 < Mb) (hmel : 0 < mel)
    (ekaps : kaps = 1 / Ma - 1 / Mb) (emus : mus = Ma * Mb / (Ma + Mb))
    (emss : mss = 1 / (1 / mel + 1 / (2 * mus))) (elams : lams = kaps * mss / 2) :
    (1 / Ma - 1 / Mb) * Pn - (p1 + lams * Pn + (p2 + lams * Pn)) / (1 / (1 / mel + 1 / (2 * (Ma * Mb / (Ma + Mb))))) = (-(p1 + p2)) / mss := by
  subst elams emss emus ekaps
  field_simp
  ring

end MassAsymmetryInHdDipoleAnd
